import Mathlib

/-!
# Langevin oscillator modes and energy correlation times in the PILE thermostat

In the path-integral Langevin equation (PILE) thermostat, each internal mode of a free ring polymer is a Langevin oscillator with angular frequency w and friction g. Its mean dimensionless position u and momentum v obey du/dt = w·v and dv/dt = −w·u−g·v, with time t.

For w=1, g=6/5 (underdamped), Ua and Va are u and v starting from (u,v)=(1,0); starting from (0,1), u and v are −Va and Vb. For w=2, g=5 (overdamped), Uo and Vo are u and v starting from (1,0). These functions enter as explicit formulas.

The correlation times tV and tH are the integrals over t≥0 of the normalised equilibrium autocorrelation functions of the mode's potential and total energy, respectively. Their expressions in g and w are taken as premises. In f(x) = (x+1/x)/2, x is a positive ratio such as g/w or g/(2w).
-/

open Real

namespace LangevinOscillatorModesAndEnergyCorrelation

/-- For the underdamped oscillator with w = 1 and g = 6/5, the time derivative of the position exp(−3t/5)·(cos(4t/5) + (3/4)·sin(4t/5)) equals the momentum Va at every t > 0. -/
theorem underdamped_position_equation (t Va : ℝ) (ht : 0 < t) (eVa : Va = (-5) * exp ((-3) * t / 5) * sin (4 * t / 5) / 4) :
    deriv (fun t ↦ exp ((-3) * t / 5) * (cos (4 * t / 5) + 3 * sin (4 * t / 5) / 4)) t = Va := by
  subst eVa
  have hder : HasDerivAt (fun t ↦ exp ((-3) * t / 5) * (cos (4 * t / 5) + 3 * sin (4 * t / 5) / 4)) _ t :=
    (((hasDerivAt_id' _).const_mul (-3)).div_const 5).exp.fun_mul ((((hasDerivAt_id' _).const_mul 4).div_const 5).cos.fun_add (((((hasDerivAt_id' _).const_mul 4).div_const 5).sin.const_mul 3).div_const 4))
  rw [hder.deriv]
  ring

/-- For w = 1 and g = 6/5, the momentum Va of the motion starting from (1,0) satisfies dVa/dt = −Ua − (6/5)·Va at every t > 0. -/
theorem underdamped_momentum_equation_from_unit_position (t Ua Va : ℝ) (ht : 0 < t)
    (eUa : Ua = exp ((-3) * t / 5) * (cos (4 * t / 5) + 3 * sin (4 * t / 5) / 4))
    (eVa : Va = (-5) * exp ((-3) * t / 5) * sin (4 * t / 5) / 4) :
    deriv (fun t ↦ (-5) * exp ((-3) * t / 5) * sin (4 * t / 5) / 4) t = (-Ua) - 6 * Va / 5 := by
  subst eVa eUa
  have hder : HasDerivAt (fun t ↦ (-5) * exp ((-3) * t / 5) * sin (4 * t / 5) / 4) _ t :=
    (((((hasDerivAt_id' _).const_mul (-3)).div_const 5).exp.const_mul (-5)).fun_mul (((hasDerivAt_id' _).const_mul 4).div_const 5).sin).div_const 4
  rw [hder.deriv]
  ring

/-- For w = 1 and g = 6/5, the momentum Vb of the motion starting from (0,1), whose position is −Va, satisfies dVb/dt = Va − (6/5)·Vb at every t > 0. -/
theorem underdamped_momentum_equation_from_unit_momentum (t Va Vb : ℝ) (ht : 0 < t) (eVa : Va = (-5) * exp ((-3) * t / 5) * sin (4 * t / 5) / 4)
    (eVb : Vb = exp ((-3) * t / 5) * (cos (4 * t / 5) - 3 * sin (4 * t / 5) / 4)) :
    deriv (fun t ↦ exp ((-3) * t / 5) * (cos (4 * t / 5) - 3 * sin (4 * t / 5) / 4)) t = Va - 6 * Vb / 5 := by
  subst eVb eVa
  have hder : HasDerivAt (fun t ↦ exp ((-3) * t / 5) * (cos (4 * t / 5) - 3 * sin (4 * t / 5) / 4)) _ t :=
    (((hasDerivAt_id' _).const_mul (-3)).div_const 5).exp.fun_mul ((((hasDerivAt_id' _).const_mul 4).div_const 5).cos.fun_sub (((((hasDerivAt_id' _).const_mul 4).div_const 5).sin.const_mul 3).div_const 4))
  rw [hder.deriv]
  ring

/-- For the overdamped oscillator with w = 2 and g = 5, the momentum Vo of the motion starting from (1,0) satisfies dVo/dt = −2·Uo − 5·Vo at every t > 0. -/
theorem overdamped_momentum_equation_from_unit_position (t Uo Vo : ℝ) (ht : 0 < t) (eUo : Uo = (4 * exp (-t) - exp ((-4) * t)) / 3)
    (eVo : Vo = (-2) * (exp (-t) - exp ((-4) * t)) / 3) :
    deriv (fun t ↦ (-2) * (exp (-t) - exp ((-4) * t)) / 3) t = (-2) * Uo - 5 * Vo := by
  subst eVo eUo
  have hder : HasDerivAt (fun t ↦ (-2) * (exp (-t) - exp ((-4) * t)) / 3) _ t :=
    (((hasDerivAt_id' _).fun_neg.exp.fun_sub ((hasDerivAt_id' _).const_mul (-4)).exp).const_mul (-2)).div_const 3
  rw [hder.deriv]
  ring

/-- For a positive ratio x, the function f(x) = (x + 1/x)/2 equals 1 + (x − 1)²/(2x). -/
theorem mean_of_ratio_and_reciprocal_eq_one_add_square_term (x : ℝ) (hx : 0 < x) :
    (x + 1 / x) / 2 = 1 + (x - 1) ^ 2 / (2 * x) := by
  field_simp
  ring

/-- For positive friction and frequency, the potential-energy correlation time tV = 1/(2g) + g/(2w²) can be written as (g/w + w/g)/(2w), that is, f(g/w)/w. -/
theorem potential_energy_correlation_time_in_symmetric_form (g w tV : ℝ) (hg : 0 < g) (hw : 0 < w) (etV : tV = 1 / (2 * g) + g / (2 * w ^ 2)) :
    tV = (g / w + w / g) / (2 * w) := by
  subst etV
  field_simp
  ring

/-- For positive friction and frequency, the total-energy correlation time tH = 1/g + g/(4w²) can be written as (g/(2w) + 2w/g)/(2w), that is, f(g/(2w))/w. -/
theorem total_energy_correlation_time_in_symmetric_form (g w tH : ℝ) (hg : 0 < g) (hw : 0 < w) (etH : tH = 1 / g + g / (4 * w ^ 2)) :
    tH = (g / (2 * w) + 2 * w / g) / (2 * w) := by
  subst etH
  field_simp
  ring

end LangevinOscillatorModesAndEnergyCorrelation
